import Mathlib

/-!
# Diffusion from a thin layer below an impermeable surface

A thin layer of solute spreads by diffusion into a crystal that fills the half-space below an impermeable surface. The diffusivity D is constant, and no solute is created or lost. M is the number of solute atoms per area in the layer, t > 0 the time since spreading began, x the depth below the surface, and d the initial depth of the layer. The concentration (atoms per volume) is written as the sum of two Gaussian profiles, one from the layer at x = d and one from a mirror layer of equal amount at x = −d: M/(2√(πDt)) · [exp(−(x−d)²/(4Dt)) + exp(−(x+d)²/(4Dt))]. The symbol film denotes the concentration at depth x when the amount M starts on the surface itself, M/√(πDt) · exp(−x²/(4Dt)).
-/

open Real

namespace DiffusionFromAThinLayerBelow

/-- The concentration profile formed by the buried layer and its mirror layer has zero derivative with respect to depth x at the surface x = 0. -/
theorem buried_layer_gradient_zero_at_surface (D t M d : ℝ) (hD : 0 < D) (ht : 0 < t) (hM : 0 < M) (hd : 0 < d) :
    deriv (fun x ↦ M / (2 * √(π * D * t)) * (exp ((-(x - d) ^ 2) / (4 * D * t)) + exp ((-(x + d) ^ 2) / (4 * D * t)))) 0 = 0 := by
  have hder : HasDerivAt (fun x ↦ M / (2 * √(π * D * t)) * (exp ((-(x - d) ^ 2) / (4 * D * t)) + exp ((-(x + d) ^ 2) / (4 * D * t)))) _ 0 :=
    (((((hasDerivAt_id' _).sub_const d).fun_pow 2).fun_neg.div_const (4 * D * t)).exp.fun_add ((((hasDerivAt_id' _).add_const d).fun_pow 2).fun_neg.div_const (4 * D * t)).exp).const_mul (M / (2 * √(π * D * t)))
  rw [hder.deriv]
  ring

/-- With the initial depth of the layer set to zero, the sum of the layer and mirror profiles equals the surface-film concentration at depth x. -/
theorem buried_layer_at_zero_depth_eq_surface_film (x D t M film : ℝ) (hx : 0 < x) (hD : 0 < D) (ht : 0 < t) (hM : 0 < M)
    (efilm : film = M / √(π * D * t) * exp ((-x ^ 2) / (4 * D * t))) :
    M / (2 * √(π * D * t)) * (exp ((-(x - 0) ^ 2) / (4 * D * t)) + exp ((-(x + 0) ^ 2) / (4 * D * t))) = film := by
  subst efilm
  ring

end DiffusionFromAThinLayerBelow
